import Mathlib

/-!
# Threshold drift with self-limited charge injection: sensitivity to oxide voltage and voltage scale

Electrons injected from the channel of a thin-film transistor are trapped in its gate oxide at constant oxide voltage. They are not released, the capture fraction is constant, and injection is proportional to exp(F/F₀), with F the oxide field at the channel. The threshold shift v obeys dv/dt = R₀·exp(−v/V_c), v(0) = 0, with voltage scale V_c = F₀·d and oxide thickness d. The theorems take as given the solution v = V_c·ln(1 + u), with reduced stress time u = R₀·t/V_c.

Here bb is V_c, aa is the initial drift rate R₀, tt is the stress time t, and w is the oxide voltage. R₀ is proportional to exp(w/bb). In the voltage derivative, p is the voltage-independent factor in u = p·exp(w/bb); in the last theorem, p is u itself. All variables are positive.
-/

open Real

namespace ThresholdDriftWithSelfLimitedCharge

/-- At fixed stress time and voltage scale V_c, the derivative of the threshold shift with respect to the oxide voltage w is u/(1 + u), where u = p·exp(w/V_c). -/
theorem threshold_shift_deriv_oxide_voltage (w p bb : ℝ) (hw : 0 < w) (hp : 0 < p) (hbb : 0 < bb) :
    deriv (fun w ↦ bb * log (1 + p * exp (w / bb))) w = p * exp (w / bb) / (1 + p * exp (w / bb)) := by
  have hder : HasDerivAt (fun w ↦ bb * log (1 + p * exp (w / bb))) _ w :=
    (((((hasDerivAt_id' _).div_const bb).exp.const_mul p).const_add 1).log (by positivity)).const_mul bb
  rw [hder.deriv]
  field_simp

/-- At fixed initial drift rate R₀ and stress time t, the derivative of the threshold shift with respect to the voltage scale V_c is ln(1 + u) − u/(1 + u), where u = R₀·t/V_c. -/
theorem threshold_shift_deriv_voltage_scale_at_fixed_initial_rate (aa bb tt : ℝ) (haa : 0 < aa) (hbb : 0 < bb) (htt : 0 < tt) :
    deriv (fun bb ↦ bb * log (1 + aa * tt / bb)) bb = log (1 + aa * tt / bb) - aa * tt / bb / (1 + aa * tt / bb) := by
  have hder : HasDerivAt (fun bb ↦ bb * log (1 + aa * tt / bb)) _ bb :=
    (hasDerivAt_id' _).fun_mul ((((hasDerivAt_const _ (aa * tt)).fun_div (hasDerivAt_id' _) (by positivity)).const_add 1).log (by positivity))
  rw [hder.deriv]
  field_simp
  ring

/-- The sensitivity ln(1 + u) − u/(1 + u) of the threshold shift to V_c has the derivative u/(1 + u)² with respect to the reduced stress time u, written p here. -/
theorem voltage_scale_sensitivity_deriv_reduced_time (p : ℝ) (hp : 0 < p) :
    deriv (fun p ↦ log (1 + p) - p / (1 + p)) p = p / (1 + p) ^ 2 := by
  have hder : HasDerivAt (fun p ↦ log (1 + p) - p / (1 + p)) _ p :=
    (((hasDerivAt_id' _).const_add 1).log (by positivity)).fun_sub ((hasDerivAt_id' _).fun_div ((hasDerivAt_id' _).const_add 1) (by positivity))
  rw [hder.deriv]
  field_simp
  ring

end ThresholdDriftWithSelfLimitedCharge
